import Mathlib

/-!
# Image-charge potentials of a thin dipole layer at a metal–graphene edge contact

An ideal conductor fills the half-space x < 0 and touches the end of a graphene nanoribbon, in a medium of uniform permittivity ε without screening charges. The interface dipole is modelled as a charge layer at distance d from the metal face, with an opposite image at −d. The potential is observed at distance x > 0 from the face.

For an infinitely wide ribbon, a strip of the layer is a line charge λ; with its image it gives the potential λ/(4πε) · ln[((x+d)² + s²)/((x−d)² + s²)], where s is the observation point's offset from the strip along the ribbon's thickness.

For finite width, an area element is a point charge Q; with its image it gives Q/(4πε) · [1/√((x−d)² + s²) − 1/√((x+d)² + s²)], where s is the observation point's distance from the charge parallel to the face. Derivatives are taken with respect to d at d = 0.
-/

open Real

namespace ImageChargePotentialsOfAThin

/-- For x > 0, the logarithmic factor in the potential of a line charge and its image has derivative 4x/(x² + s²) with respect to the charge's distance d from the metal, at d = 0. -/
theorem line_charge_and_image_first_order_coefficient (x s : ℝ) (hx : 0 < x) (hne : (x - 0) ^ 2 + s ^ 2 ≠ 0) (hne1 : x ^ 2 + s ^ 2 ≠ 0) :
    deriv (fun d ↦ log (((x + d) ^ 2 + s ^ 2) / ((x - d) ^ 2 + s ^ 2))) 0 = 4 * x / (x ^ 2 + s ^ 2) := by
  have hder : HasDerivAt (fun d ↦ log (((x + d) ^ 2 + s ^ 2) / ((x - d) ^ 2 + s ^ 2))) _ 0 :=
    (((((hasDerivAt_id' _).const_add x).fun_pow 2).add_const (s ^ 2)).fun_div ((((hasDerivAt_id' _).const_sub x).fun_pow 2).add_const (s ^ 2)) (by positivity)).log (by positivity)
  rw [hder.deriv]
  field_simp
  ring

/-- For x > 0, the inverse distance to a point charge minus the inverse distance to its image has derivative 2x/r³ with respect to d at d = 0, where r = √(x² + s²). -/
theorem point_charge_and_image_first_order_coefficient (x s : ℝ) (hx : 0 < x) (hne : √((x - 0) ^ 2 + s ^ 2) ≠ 0)
    (hne1 : √((x + 0) ^ 2 + s ^ 2) ≠ 0) (hne2 : (√(x ^ 2 + s ^ 2)) ^ 3 ≠ 0) :
    deriv (fun d ↦ 1 / √((x - d) ^ 2 + s ^ 2) - 1 / √((x + d) ^ 2 + s ^ 2)) 0 = 2 * x / (√(x ^ 2 + s ^ 2)) ^ 3 := by
  have hder : HasDerivAt (fun d ↦ 1 / √((x - d) ^ 2 + s ^ 2) - 1 / √((x + d) ^ 2 + s ^ 2)) _ 0 :=
    ((hasDerivAt_const _ 1).fun_div (((((hasDerivAt_id' _).const_sub x).fun_pow 2).add_const (s ^ 2)).sqrt (by positivity)) (by positivity)).fun_sub ((hasDerivAt_const _ 1).fun_div (((((hasDerivAt_id' _).const_add x).fun_pow 2).add_const (s ^ 2)).sqrt (by positivity)) (by positivity))
  rw [hder.deriv]
  ring

end ImageChargePotentialsOfAThin
